import Mathlib

/-!
# Algebraic steps for continuum dissolution and pair terms of a two-electron ion

Two 1s electrons of a point nucleus Z (Zα ≪ 1, ħ = c = m = 1) interact through α/r₁₂, treated to second order.

Under the unprojected Dirac–Coulomb operator they can decay to energies 1 + xx and 1 − xx, where xx = 2 + y > 2, with parallel momenta of magnitudes pp and qq. The amplitude's free-resolvent spinor factors, without normalisation, are g2 and g4 when the nucleus scatters the positive- or negative-energy electron, respectively, after the interaction.

In the virtual-pair terms omitted by the no-pair Hamiltonian, k is the intermediate momentum, om = ω = √(1 + k²), and wm is the negative-energy weight of a purely upper-component spinor. meas is the coefficient of α² dk in the angle-integrated v(k)² d³k/(2π)³, with v(k) = 4πα/k². In the partial-fraction identity, y means ω.
-/

open Real

namespace AlgebraicStepsForContinuumDissolutionAnd

/-- For final momenta pp = √(xx(xx + 2)) and qq = √(xx(xx − 2)) with xx > 2, the two spinor factors for nuclear scattering after the interaction satisfy pp²·g2 + qq²·g4 = 2 + (pp − qq)²/4. -/
theorem final_state_spinor_factors_weighted_sum (y xx pp qq g2 g4 : ℝ) (hy : 0 < y) (hne : qq ≠ 0) (exx : xx = 2 + y)
    (epp : pp = √(xx * (xx + 2))) (eqq : qq = √(xx * (xx - 2)))
    (eg2 : g2 = (2 + xx - qq * xx / pp) / (4 * xx))
    (eg4 : g4 = (-(2 - xx + pp * xx / qq)) / (4 * xx)) :
    pp ^ 2 * g2 + qq ^ 2 * g4 = 2 + (pp - qq) ^ 2 / 4 := by
  subst eg4 eg2 eqq epp exx
  grind

/-- For momentum k > 0 and ω = √(1 + k²), the negative-energy weight k²/(2ω(ω + 1)) equals (ω − 1)/(2ω). -/
theorem negative_energy_weight_in_terms_of_energy (k om wm : ℝ) (hk : 0 < k) (eom : om = √(1 + k ^ 2))
    (ewm : wm = k ^ 2 / (2 * om * (om + 1))) :
    wm = (om - 1) / (2 * om) := by
  subst ewm eom
  grind

/-- For k > 0, the radial momentum measure 4πk²/(2π)³ times the squared Coulomb factor (4π/k²)² equals 8/k². -/
theorem squared_coulomb_radial_measure (k meas : ℝ) (hk : 0 < k)
    (emeas : meas = 4 * π * k ^ 2 / (2 * π) ^ 3 * (4 * π / k ^ 2) ^ 2) :
    meas = 8 / k ^ 2 := by
  subst emeas
  field_simp
  ring

/-- For y > 0, the expression (y − 1)/(y(y + 1)²) equals −1/y + 1/(y + 1) + 2/(y + 1)². With y = ω = cosh t, this expression is the integrand in t of the two-pair energy, up to a negative constant factor. -/
theorem two_pair_integrand_partial_fractions (y : ℝ) (hy : 0 < y) :
    (y - 1) / (y * (y + 1) ^ 2) = (-1) / y + 1 / (y + 1) + 2 / (y + 1) ^ 2 := by
  field_simp
  ring

end AlgebraicStepsForContinuumDissolutionAnd
